import Mathlib

/-!
# Detailed balance and population relaxation of the CO J = 1–0 line in Planckian radiation

The CO levels J = 0 (lower) and J = 1 (upper) form a closed system without collisions, with equally populated states within each level. They are bathed in isotropic, unpolarised Planckian radiation of temperature T, which varies little across the line and is not altered by the molecules.

Here g is the upper-to-lower degeneracy ratio (3 for CO, any positive number in the theorems), a is the spontaneous emission rate A₂₁, and y = hν/(kT), with ν the line frequency. The mean photon number per mode is m, equal to 1/(exp(y) − 1) for Planckian radiation. The Einstein relations give the absorption rate g·m·a per lower-level molecule and the total emission rate (m + 1)·a per upper-level molecule. The time is s, and fsol is the fraction of molecules in the upper level at time s, all starting in the lower level at s = 0.
-/

open Real

namespace DetailedBalanceAndPopulationRelaxationOf

/-- In Planckian radiation, the absorption rate per lower-level molecule equals the Boltzmann population ratio g·exp(−y) times the sum of the spontaneous and stimulated emission rates per upper-level molecule. -/
theorem planck_rates_satisfy_detailed_balance (y g a : ℝ) (hy : 0 < y) (hg : 0 < g) (ha : 0 < a) (hne : exp y - 1 ≠ 0) :
    g * a / (exp y - 1) = g * exp (-y) * (a + a / (exp y - 1)) := by
  simp only [Real.exp_add, Real.exp_sub, Real.exp_neg]
  field_simp
  ring

/-- The upper-level fraction f(s) = f∞·(1 − exp(−Γ·s)), with f∞ = g·m/(1 + (1 + g)·m) and Γ = a·(1 + m + g·m), satisfies the rate equation df/ds = g·m·a·(1 − f) − (m + 1)·a·f at every time s > 0. -/
theorem exponential_relaxation_solves_rate_equation (g m a s fsol : ℝ) (hg : 0 < g) (hm : 0 < m) (ha : 0 < a) (hs : 0 < s)
    (efsol : fsol = g * m / (1 + (1 + g) * m) * (1 - exp ((-a) * (1 + m + g * m) * s))) :
    deriv (fun s ↦ g * m / (1 + (1 + g) * m) * (1 - exp ((-a) * (1 + m + g * m) * s))) s = g * m * a * (1 - fsol) - (m + 1) * a * fsol := by
  subst efsol
  have hder : HasDerivAt (fun s ↦ g * m / (1 + (1 + g) * m) * (1 - exp ((-a) * (1 + m + g * m) * s))) _ s :=
    (((hasDerivAt_id' _).const_mul ((-a) * (1 + m + g * m))).exp.const_sub 1).const_mul (g * m / (1 + (1 + g) * m))
  rw [hder.deriv]
  field_simp
  ring

end DetailedBalanceAndPopulationRelaxationOf
